import Mathlib

/-!
# Pearson IV implant profiles: algebra of the kurtosis condition

The depth profile of implanted ions is modelled by a Pearson IV density f(t), where t is the depth measured from the mean range in units of the standard deviation. It obeys q(t) f′(t) = (t − a) f(t), where a is the position of the peak and q(t) = c₀ + c₁t + c₂t² has no real root. In the theorems, G is the square of the skewness ⟨t³⟩, and b is the kurtosis ⟨t⁴⟩ (3 for a Gaussian); both are taken as positive. Every distribution has b ≥ G + 1. Matching the moments gives c₀, c₁ and c₂ as fractions with the common denominator A = 10b − 12G − 18, with c₂ = −(2b − 3G − 6)/A. P is −A² times the discriminant c₁² − 4c₀c₂ of q.
-/

open Real

namespace PearsonIvImplantProfilesAlgebraOf

/-- The common denominator 10b − 12G − 18 of the Pearson IV coefficients equals 5(2b − 3G − 6) + 3(G + 4). -/
theorem coefficient_denominator_decomposition (b G : ℝ) (hb : 0 < b) (hG : 0 < G) :
    10 * b - 12 * G - 18 = 5 * (2 * b - 3 * G - 6) + 3 * (G + 4) := by
  ring

/-- P, given in terms of the kurtosis b and the squared skewness G, is expanded in powers of b. The coefficient of b² is 32 − G. -/
theorem negated_discriminant_numerator_as_polynomial_in_kurtosis (b G P : ℝ) (hb : 0 < b) (hG : 0 < G)
    (eP : P = 4 * (4 * b - 3 * G) * (2 * b - 3 * G - 6) - G * (b + 3) ^ 2) :
    P = (32 - G) * b ^ 2 - (78 * G + 96) * b + 36 * G ^ 2 + 63 * G := by
  subst eP
  ring

/-- A quarter of the discriminant of P, taken as a quadratic in the kurtosis b, equals 36(G + 4)³. -/
theorem quarter_discriminant_in_kurtosis_eq_cube (G : ℝ) (hG : 0 < G) :
    (39 * G + 48) ^ 2 - (32 - G) * (36 * G ^ 2 + 63 * G) = 36 * (G + 4) ^ 3 := by
  ring

/-- At the kurtosis b = G + 1, P equals −(G + 4)³. -/
theorem negated_discriminant_numerator_at_kurtosis_bound (G : ℝ) (hG : 0 < G) :
    4 * (4 * (G + 1) - 3 * G) * (2 * (G + 1) - 3 * G - 6) - G * (G + 1 + 3) ^ 2 = -(G + 4) ^ 3 := by
  ring

end PearsonIvImplantProfilesAlgebraOf
